import Mathlib

/-!
# The series law for the etch rate: surface reaction and transport

A flat solid is etched by a dilute species with diffusion coefficient Ds and bath concentration cbs; z is the distance from the surface. The first-order surface reaction consumes the flux Js = ks·css, where css is the surface concentration and ks the rate constant (k2s for a second sample). In the steady state this equals the supply kms·(cbs − css), with mass-transfer coefficient kms, giving the series law Js = cbs/(1/ks + 1/kms). The etch rate is proportional to Js; ks/kms is the Damköhler number.

A flow with stirring strength af has normal velocity −af·z² and radial velocity af·r·z at distance r from its axis. In the film model, cbs is reached across a motionless layer of thickness ds, so kms = Ds/ds; transient modes have dimensionless wavenumber mus. If dissolution drives liquid outward at speed ws, then Ps = ws·ds/Ds.
-/

open Real

namespace TheSeriesLawForTheEtch

/-- The flow with radial velocity af·r·z and normal velocity −af·z² satisfies the axisymmetric continuity equation of an incompressible liquid for r > 0 and z > 0. -/
theorem stirring_flow_is_incompressible (z r af : ℝ) (hz : 0 < z) (hr : 0 < r) (haf : 0 < af) :
    deriv (fun r ↦ r * af * r * z) r / r = -deriv (fun z ↦ (-af) * z ^ 2) z := by
  have hder1 : HasDerivAt (fun r ↦ r * af * r * z) _ r :=
    (((hasDerivAt_id' _).mul_const af).fun_mul (hasDerivAt_id' _)).mul_const z
  have hder2 : HasDerivAt (fun z ↦ (-af) * z ^ 2) _ z :=
    ((hasDerivAt_id' _).fun_pow 2).const_mul (-af)
  rw [hder1.deriv, hder2.deriv]
  field_simp
  ring

/-- For the linear film profile c(z) = cbs·(1 + ks·z/Ds)/(1 + ks·ds/Ds), the diffusive flux toward the surface, Ds·c′(z), equals cbs/(1/ks + ds/Ds) at every z > 0. -/
theorem film_diffusive_flux_eq_series_law (z ks cbs Ds ds : ℝ) (hz : 0 < z) (hks : 0 < ks) (hcbs : 0 < cbs) (hDs : 0 < Ds)
    (hds : 0 < ds) :
    Ds * deriv (fun z ↦ cbs * (1 + ks * z / Ds) / (1 + ks * ds / Ds)) z = cbs / (1 / ks + ds / Ds) := by
  have hder : HasDerivAt (fun z ↦ cbs * (1 + ks * z / Ds) / (1 + ks * ds / Ds)) _ z :=
    (((((hasDerivAt_id' _).const_mul ks).div_const Ds).const_add 1).const_mul cbs).div_const (1 + ks * ds / Ds)
  rw [hder.deriv]
  field_simp

/-- For the linear film profile c(z) = cbs·(1 + ks·z/Ds)/(1 + ks·ds/Ds), the flux consumed by the surface reaction, ks·c(0), equals cbs/(1/ks + ds/Ds). -/
theorem film_reaction_flux_eq_series_law (ks cbs Ds ds : ℝ) (hks : 0 < ks) (hcbs : 0 < cbs) (hDs : 0 < Ds) (hds : 0 < ds) :
    ks * (cbs * (1 + ks * 0 / Ds) / (1 + ks * ds / Ds)) = cbs / (1 / ks + ds / Ds) := by
  field_simp
  ring

/-- The logarithmic sensitivity of the series-law flux to the rate constant, ∂ln Js/∂ln ks, is 1/(1 + Da), where Da = ks/kms. -/
theorem flux_sensitivity_to_rate_constant (ks kms cbs : ℝ) (hks : 0 < ks) (hkms : 0 < kms) (hcbs : 0 < cbs) :
    ks * deriv (fun ks ↦ log (cbs / (1 / ks + 1 / kms))) ks = 1 / (1 + ks / kms) := by
  have hder : HasDerivAt (fun ks ↦ log (cbs / (1 / ks + 1 / kms))) _ ks :=
    ((hasDerivAt_const _ cbs).fun_div (((hasDerivAt_const _ 1).fun_div (hasDerivAt_id' _) (by positivity)).add_const (1 / kms)) (by positivity)).log (by positivity)
  rw [hder.deriv]
  field_simp
  ring

/-- The logarithmic sensitivity of the series-law flux to the mass-transfer coefficient, ∂ln Js/∂ln kms, is Da/(1 + Da), where Da = ks/kms. -/
theorem flux_sensitivity_to_mass_transfer_coefficient (ks kms cbs : ℝ) (hks : 0 < ks) (hkms : 0 < kms) (hcbs : 0 < cbs) :
    kms * deriv (fun kms ↦ log (cbs / (1 / ks + 1 / kms))) kms = ks / kms / (1 + ks / kms) := by
  have hder : HasDerivAt (fun kms ↦ log (cbs / (1 / ks + 1 / kms))) _ kms :=
    ((hasDerivAt_const _ cbs).fun_div (((hasDerivAt_const _ 1).fun_div (hasDerivAt_id' _) (by positivity)).const_add (1 / ks)) (by positivity)).log (by positivity)
  rw [hder.deriv]
  field_simp
  ring

/-- For two samples with the same kms, the total resistance 1/k2s + 1/kms of the second divided by the total resistance 1/ks + 1/kms of the first equals (ks/k2s)·(kms + k2s)/(kms + ks). -/
theorem total_resistance_ratio_of_two_samples (ks kms k2s : ℝ) (hks : 0 < ks) (hkms : 0 < kms) (hk2s : 0 < k2s) :
    (1 / k2s + 1 / kms) / (1 / ks + 1 / kms) = ks / k2s * (kms + k2s) / (kms + ks) := by
  field_simp

/-- For the mode shape sin(mus·(1 − z/ds)) in the film, Ds times the slope at the surface z = 0 equals −(Ds·mus/ds)·cos(mus). -/
theorem transient_mode_diffusive_flux_at_surface (Ds ds mus : ℝ) (hDs : 0 < Ds) (hds : 0 < ds) (hmus : 0 < mus) :
    Ds * deriv (fun z ↦ sin (mus * (1 - z / ds))) 0 = (-(Ds * mus / ds)) * cos mus := by
  have hder : HasDerivAt (fun z ↦ sin (mus * (1 - z / ds))) _ 0 :=
    ((((hasDerivAt_id' _).div_const ds).const_sub 1).const_mul mus).sin
  rw [hder.deriv]
  ring

/-- With liquid leaving the surface at speed ws, the profile c(z) = (css + Js/ws)·exp(ws·z/Ds) − Js/ws carries the same net flux toward the surface, Ds·c′ − ws·c = Js, at every z > 0. -/
theorem net_flux_constant_in_film_with_outflow (z css Ds ws Js : ℝ) (hz : 0 < z) (hcss : 0 < css) (hDs : 0 < Ds) (hws : 0 < ws)
    (hJs : 0 < Js) :
    Ds * deriv (fun z ↦ (css + Js / ws) * exp (ws * z / Ds) - Js / ws) z - ws * ((css + Js / ws) * exp (ws * z / Ds) - Js / ws) = Js := by
  have hder : HasDerivAt (fun z ↦ (css + Js / ws) * exp (ws * z / Ds) - Js / ws) _ z :=
    ((((hasDerivAt_id' _).const_mul ws).div_const Ds).exp.const_mul (css + Js / ws)).sub_const (Js / ws)
  rw [hder.deriv]
  field_simp
  ring

/-- For the profile c(z) = (css + Js/ws)·exp(ws·z/Ds) − Js/ws with css = Js/ks and ws = Ps·Ds/ds, the concentration at the outer edge of the film divided by the flux is c(ds)/Js = exp(Ps)/ks + ((exp(Ps) − 1)/Ps)·ds/Ds. -/
theorem total_resistance_of_film_with_outflow (ks Ds ds Js Ps : ℝ) (hks : 0 < ks) (hDs : 0 < Ds) (hds : 0 < ds) (hJs : 0 < Js)
    (hPs : 0 < Ps) :
    ((Js / ks + Js / (Ps * Ds / ds)) * exp (Ps * Ds / ds * ds / Ds) - Js / (Ps * Ds / ds)) / Js = exp Ps / ks + (exp Ps - 1) / Ps * ds / Ds := by
  field_simp
  ring

end TheSeriesLawForTheEtch
